import Mathlib

/-!
# Vapour pressure and evaporation flux of indium chloride on etched InAs

An InAs film is etched in a chlorine plasma, and its indium leaves the surface by thermal evaporation of InCl₃ molecules. The vapour is an ideal gas, the volume of the condensed chloride is neglected against that of the vapour, and the enthalpy of evaporation is constant. The vapour pressure is then p·exp(−l/q), where q is the absolute temperature, p the constant pressure prefactor and l the enthalpy of evaporation per molecule divided by the Boltzmann constant.

Molecules that strike the chloride from its vapour stick with a constant probability, and evaporated molecules do not return. With x = l/q, the evaporation flux from a covered surface is a constant times √x·exp(−x), called the reduced flux here.
-/

open Real

namespace VapourPressureAndEvaporationFluxOf

/-- The logarithm of the vapour pressure p·exp(−l/q) has the derivative l/q² with respect to the temperature q. -/
theorem deriv_log_vapour_pressure (q p l : ℝ) (hq : 0 < q) (hp : 0 < p) (hl : 0 < l) :
    deriv (fun q ↦ log (p * exp ((-l) / q))) q = l / q ^ 2 := by
  have hder : HasDerivAt (fun q ↦ log (p * exp ((-l) / q))) _ q :=
    (((hasDerivAt_const _ (-l)).fun_div (hasDerivAt_id' _) (by positivity)).exp.const_mul p).log (by positivity)
  rw [hder.deriv]
  field_simp
  ring

/-- The derivative of the reduced flux √x·exp(−x) with respect to x is the reduced flux itself times 1/(2x) − 1. -/
theorem deriv_reduced_evaporation_flux (x : ℝ) (hx : 0 < x) :
    deriv (fun x ↦ √x * exp (-x)) x = (1 / (2 * x) - 1) * √x * exp (-x) := by
  have hder : HasDerivAt (fun x ↦ √x * exp (-x)) _ x :=
    ((hasDerivAt_id' _).sqrt (by positivity)).fun_mul (hasDerivAt_id' _).fun_neg.exp
  rw [hder.deriv]
  field_simp
  rw [Real.sq_sqrt (by positivity)]
  ring

/-- The logarithmic slope of the reduced flux, which is x times the derivative of its logarithm with respect to x, equals 1/2 − x. -/
theorem logarithmic_slope_reduced_evaporation_flux (x : ℝ) (hx : 0 < x) :
    x * deriv (fun x ↦ log (√x * exp (-x))) x = 1 / 2 - x := by
  have hder : HasDerivAt (fun x ↦ log (√x * exp (-x))) _ x :=
    (((hasDerivAt_id' _).sqrt (by positivity)).fun_mul (hasDerivAt_id' _).fun_neg.exp).log (by positivity)
  rw [hder.deriv]
  field_simp
  rw [Real.sq_sqrt (by positivity)]
  ring

end VapourPressureAndEvaporationFluxOf
